import Mathlib

/-!
# Errors in cold-FET resistance extraction from uneven gate injection

A field-effect transistor at zero drain bias has a forward-biased, equipotential Schottky gate, a uniform channel of resistance Rch, and gate, source and drain series resistances Rg, Rs, Rd. Let Ig be the dc gate current, f the fraction leaving through the source, and Vt = nkT/q, with ideality factor n. At low frequency and to first order in e = Ig·Rch/Vt, uneven gate injection gives

Re Z11 = Rg+Rs+Vt/Ig+Rch·(1/3+e·g11),
Re Z12 = Rs+Rch·(1/2+e·g12),
Re Z22 = Rs+Rd+Rch·(1+e·g22).

The values of the coefficients g11, g12, g22 are taken as hypotheses. The even-injection formulas omit the terms in e; solving them with Rch and Vt/Ig known gives the extracted resistances. The first line also reads Re Z11 = A0+Vt/Ig+cc·Ig, with A0 = Rg+Rs+Rch/3 and cc = (1−5f)·Rch²/(60·Vt). Ja and Jb are two dc gate currents.
-/

open Real

namespace ErrorsInColdFetResistanceExtraction

/-- With g12 = −f/12, the first-order error of the source resistance extracted as Re Z12 − Rch/2 is −f·e/12, in units of Rch. -/
theorem extracted_source_resistance_error (f e g12 : ℝ) (hf : 0 < f) (he : 0 < e) (eg12 : g12 = (-f) / 12) :
    1 / 2 + e * g12 - 1 / 2 = (-f) * e / 12 := by
  subst eg12
  ring

/-- With g12 = −f/12 and g22 = −1/12, the first-order error of the drain resistance extracted as Re(Z22 − Z12) − Rch/2 is −(1 − f)·e/12, in units of Rch. -/
theorem extracted_drain_resistance_error (f e g12 g22 : ℝ) (hf : 0 < f) (he : 0 < e) (eg12 : g12 = (-f) / 12)
    (eg22 : g22 = (-1) / 12) :
    1 + e * g22 - (1 / 2 + e * g12) - 1 / 2 = (-(1 - f)) * e / 12 := by
  subst eg22 eg12
  ring

/-- With g11 = (1 − 5f)/60 and g12 = −f/12, the first-order error of the gate resistance extracted as Re(Z11 − Z12) − Vt/Ig + Rch/6 is +e/60, in units of Rch, independent of f. -/
theorem extracted_gate_resistance_error (f e g11 g12 : ℝ) (hf : 0 < f) (he : 0 < e) (eg11 : g11 = (1 - 5 * f) / 60)
    (eg12 : g12 = (-f) / 12) :
    1 / 3 + e * g11 - (1 / 2 + e * g12) + 1 / 6 = e / 60 := by
  subst eg12 eg11
  ring

/-- For positive A0, Vt and cc, plot Re Z11 = A0 + Vt/Ig + cc·Ig against 1/Ig. The straight line through its values at two distinct positive gate currents Ja and Jb has the intercept A0 + cc·(Ja + Jb) at 1/Ig = 0. -/
theorem z11_two_current_intercept (Ja Jb A0 Vt cc : ℝ) (hJa : 0 < Ja) (hJb : 0 < Jb) (hA0 : 0 < A0) (hVt : 0 < Vt)
    (hcc : 0 < cc) (hne : Jb - Ja ≠ 0) :
    (Jb * (A0 + Vt / Jb + cc * Jb) - Ja * (A0 + Vt / Ja + cc * Ja)) / (Jb - Ja) = A0 + cc * (Ja + Jb) := by
  field_simp
  ring

end ErrorsInColdFetResistanceExtraction
